import Mathlib

/-!
# Two opposed radio-frequency sheaths as one linear capacitor

Plates of area ar at x=0 (electrode a) and x=gap (electrode b) enclose ions of elementary charge q and uniform, constant density dn. Cold electrons fill a field-free central slab, leaving an electron-free sheath at each plate. At time t, the current i1·cos(om·t) crosses the sheaths as displacement current. Ion current is neglected, and each sheath collapses once per period. The vacuum permittivity is ep.

The sheath widths are za = z0·(1−sin(om·t)) and zb = z0·(1+sin(om·t)), where z0 = i1/(q·dn·om·ar) is both their mean and their oscillation amplitude; sa is an arbitrary width of sheath a. The sheath voltages (plasma minus electrode) are va = q·dn·za²/(2·ep) and likewise vb. The terminal voltage vb−va has amplitude 4·uu, with voltage scale uu = q·dn·z0²/(2·ep); vv is a prescribed terminal amplitude. The pair's capacitance is cc = ep·ar/(2·z0).
-/

open Real

namespace TwoOpposedRadioFrequencySheathsAs

/-- For a sheath of width sa, the derivative of its ion charge divided by the derivative of its voltage, both with respect to the width, equals ep·ar/sa. -/
theorem single_sheath_differential_capacitance (q dn ep ar sa : ℝ) (hq : 0 < q) (hdn : 0 < dn) (hep : 0 < ep) (har : 0 < ar)
    (hsa : 0 < sa) (hne : deriv (fun sa ↦ q * dn * sa ^ 2 / (2 * ep)) sa ≠ 0) :
    deriv (fun sa ↦ q * dn * ar * sa) sa / deriv (fun sa ↦ q * dn * sa ^ 2 / (2 * ep)) sa = ep * ar / sa := by
  have hder1 : HasDerivAt (fun sa ↦ q * dn * ar * sa) _ sa :=
    (hasDerivAt_id' _).const_mul (q * dn * ar)
  have hder2 : HasDerivAt (fun sa ↦ q * dn * sa ^ 2 / (2 * ep)) _ sa :=
    (((hasDerivAt_id' _).fun_pow 2).const_mul (q * dn)).div_const (2 * ep)
  rw [hder1.deriv, hder2.deriv]
  field_simp
  ring

/-- For the field q·dn·(x − za)/ep in sheath a, the displacement current, ep·ar times the time derivative of the field at fixed x, equals the drive current i1·cos(om·t). -/
theorem sheath_a_displacement_current_eq_drive_current (x t q dn ep ar om i1 : ℝ) (hx : 0 < x) (ht : 0 < t) (hq : 0 < q) (hdn : 0 < dn)
    (hep : 0 < ep) (har : 0 < ar) (hom : 0 < om) (hi1 : 0 < i1) :
    ep * ar * deriv (fun t ↦ q * dn / ep * (x - i1 / (q * dn * om * ar) * (1 - sin (om * t)))) t = i1 * cos (om * t) := by
  have hder : HasDerivAt (fun t ↦ q * dn / ep * (x - i1 / (q * dn * om * ar) * (1 - sin (om * t)))) _ t :=
    (((((hasDerivAt_id' _).const_mul om).sin.const_sub 1).const_mul (i1 / (q * dn * om * ar))).const_sub x).const_mul (q * dn / ep)
  rw [hder.deriv]
  field_simp

/-- For the field q·dn·(x − gap + zb)/ep in sheath b, the displacement current at fixed x equals the drive current i1·cos(om·t). -/
theorem sheath_b_displacement_current_eq_drive_current (x t q dn ep ar om i1 gap : ℝ) (hx : 0 < x) (ht : 0 < t) (hq : 0 < q) (hdn : 0 < dn)
    (hep : 0 < ep) (har : 0 < ar) (hom : 0 < om) (hi1 : 0 < i1) (hgap : 0 < gap) :
    ep * ar * deriv (fun t ↦ q * dn / ep * (x - gap + i1 / (q * dn * om * ar) * (1 + sin (om * t)))) t = i1 * cos (om * t) := by
  have hder : HasDerivAt (fun t ↦ q * dn / ep * (x - gap + i1 / (q * dn * om * ar) * (1 + sin (om * t)))) _ t :=
    (((((hasDerivAt_id' _).const_mul om).sin.const_add 1).const_mul (i1 / (q * dn * om * ar))).const_add (x - gap)).const_mul (q * dn / ep)
  rw [hder.deriv]
  field_simp

/-- The inverse differential capacitances za/(ep·ar) and zb/(ep·ar) of the two sheaths add up to the time-independent value 1/cc. -/
theorem series_capacitance_of_sheaths_is_constant (t q dn ep ar om i1 z0 cc za zb : ℝ) (ht : 0 < t) (hq : 0 < q) (hdn : 0 < dn)
    (hep : 0 < ep) (har : 0 < ar) (hom : 0 < om) (hi1 : 0 < i1)
    (ez0 : z0 = i1 / (q * dn * om * ar)) (ecc : cc = ep * ar / (2 * z0))
    (eza : za = z0 * (1 - sin (om * t))) (ezb : zb = z0 * (1 + sin (om * t))) :
    za / (ep * ar) + zb / (ep * ar) = 1 / cc := by
  subst ezb eza ecc ez0
  field_simp
  ring

/-- The field energy of the two sheaths, ar·q²·dn²·(za³ + zb³)/(6·ep), equals the constant ar·q²·dn²·z0³/(3·ep) plus the energy cc·(vb − va)²/2 of a capacitor cc at the terminal voltage. -/
theorem stored_energy_eq_constant_plus_capacitor_energy (t q dn ep ar om i1 z0 cc za va zb vb : ℝ) (ht : 0 < t) (hq : 0 < q) (hdn : 0 < dn)
    (hep : 0 < ep) (har : 0 < ar) (hom : 0 < om) (hi1 : 0 < i1)
    (ez0 : z0 = i1 / (q * dn * om * ar)) (ecc : cc = ep * ar / (2 * z0))
    (eza : za = z0 * (1 - sin (om * t))) (eva : va = q * dn * za ^ 2 / (2 * ep))
    (ezb : zb = z0 * (1 + sin (om * t))) (evb : vb = q * dn * zb ^ 2 / (2 * ep)) :
    ar * q ^ 2 * dn ^ 2 * (za ^ 3 + zb ^ 3) / (6 * ep) = ar * q ^ 2 * dn ^ 2 * z0 ^ 3 / (3 * ep) + cc * (vb - va) ^ 2 / 2 := by
  subst evb ezb eva eza ecc ez0
  field_simp
  ring

/-- The terminal voltage amplitude 4·uu equals 2·i1²/(ep·q·dn·om²·ar²). -/
theorem terminal_amplitude_quadratic_in_current_amplitude (q dn ep ar om i1 z0 uu : ℝ) (hq : 0 < q) (hdn : 0 < dn) (hep : 0 < ep) (har : 0 < ar)
    (hom : 0 < om) (hi1 : 0 < i1) (ez0 : z0 = i1 / (q * dn * om * ar))
    (euu : uu = q * dn * z0 ^ 2 / (2 * ep)) :
    4 * uu = 2 * i1 ^ 2 / (ep * q * dn * om ^ 2 * ar ^ 2) := by
  subst euu ez0
  field_simp
  ring

/-- The capacitance of the sheath pair equals ep·q·dn·om·ar²/(2·i1). -/
theorem pair_capacitance_inversely_proportional_to_current_amplitude (q dn ep ar om i1 z0 cc : ℝ) (hq : 0 < q) (hdn : 0 < dn) (hep : 0 < ep) (har : 0 < ar)
    (hom : 0 < om) (hi1 : 0 < i1) (ez0 : z0 = i1 / (q * dn * om * ar))
    (ecc : cc = ep * ar / (2 * z0)) :
    cc = ep * q * dn * om * ar ^ 2 / (2 * i1) := by
  subst ecc ez0
  field_simp

/-- At fixed density, frequency and area, the derivative of the terminal voltage amplitude with respect to the current amplitude i1 is 2/(om·cc), twice the magnitude of the pair's reactance. -/
theorem slope_of_terminal_amplitude_in_current_amplitude (q dn ep ar om i1 z0 cc : ℝ) (hq : 0 < q) (hdn : 0 < dn) (hep : 0 < ep) (har : 0 < ar)
    (hom : 0 < om) (hi1 : 0 < i1) (ez0 : z0 = i1 / (q * dn * om * ar))
    (ecc : cc = ep * ar / (2 * z0)) :
    deriv (fun i1 ↦ 4 * (q * dn * (i1 / (q * dn * om * ar)) ^ 2 / (2 * ep))) i1 = 2 / (om * cc) := by
  subst ecc ez0
  have hder : HasDerivAt (fun i1 ↦ 4 * (q * dn * (i1 / (q * dn * om * ar)) ^ 2 / (2 * ep))) _ i1 :=
    (((((hasDerivAt_id' _).div_const (q * dn * om * ar)).fun_pow 2).const_mul (q * dn)).div_const (2 * ep)).const_mul 4
  rw [hder.deriv]
  grind

/-- The current amplitude om·ar·√(ep·q·dn·vv/2) gives the terminal voltage amplitude vv. -/
theorem current_amplitude_giving_prescribed_terminal_amplitude (q dn ep ar om vv : ℝ) (hq : 0 < q) (hdn : 0 < dn) (hep : 0 < ep) (har : 0 < ar)
    (hom : 0 < om) (hvv : 0 < vv) :
    4 * (q * dn * (om * ar * √(ep * q * dn * vv / 2) / (q * dn * om * ar)) ^ 2 / (2 * ep)) = vv := by
  field_simp
  rw [Real.sq_sqrt (by positivity)]
  ring

/-- A sheath of area ar and ion density dn, driven with current amplitude i1, has the voltage scale uu = i1²/(2·ep·q·om²·dn·ar²). -/
theorem sheath_voltage_scale_from_current_density_and_area (q dn ep ar om i1 z0 uu : ℝ) (hq : 0 < q) (hdn : 0 < dn) (hep : 0 < ep) (har : 0 < ar)
    (hom : 0 < om) (hi1 : 0 < i1) (ez0 : z0 = i1 / (q * dn * om * ar))
    (euu : uu = q * dn * z0 ^ 2 / (2 * ep)) :
    uu = i1 ^ 2 / (2 * ep * q * om ^ 2 * dn * ar ^ 2) := by
  subst euu ez0
  field_simp

end TwoOpposedRadioFrequencySheathsAs
